import Mathlib

/-!
# Least-cost recipe correction for an etch depth: the multiplier and the price of a limit

A controller must reach a target etch depth with knobs confined to ranges. Depth is affine in the settings, and the cost is a weighted sum of squared moves from a reference recipe. For one knob, x is the setting, xr the reference setting, w the weight, so that its cost is w(x − xr)²/2, and b the gain (depth per unit of setting). q is the Lagrange multiplier of the depth condition.

The derivatives concern one knob held at its limit x while the others are free. Dv is the required correction: target depth minus the depth predicted for the reference recipe. Av is the sum of gain²/weight over the free knobs. The least cost is then taken as J = w(x − xr)²/2 + (Dv − b(x − xr))²/(2Av), with multiplier μ* = (Dv − b(x − xr))/Av. The theorems assume w, b, Dv and Av positive.
-/

open Real

namespace LeastCostRecipeCorrectionForAn

/-- A knob's part of the Lagrangian, w(x − xr)²/2 − q·b·x, equals w/2 times the squared distance of x from the unclipped setting xr + q·b/w, minus the terms q·b·xr and q²b²/(2w), which do not depend on x. -/
theorem knob_lagrangian_complete_square (x xr q w b : ℝ) (hw : 0 < w) (hb : 0 < b) :
    w * (x - xr) ^ 2 / 2 - q * b * x = w * (x - xr - q * b / w) ^ 2 / 2 - q * b * xr - q ^ 2 * b ^ 2 / (2 * w) := by
  field_simp
  ring

/-- With the held knob's limit x fixed, the derivative of the cost J with respect to the required depth correction Dv is the multiplier μ* = (Dv − b(x − xr))/Av. -/
theorem cost_deriv_correction_eq_multiplier (x xr w b Dv Av : ℝ) (hw : 0 < w) (hb : 0 < b) (hDv : 0 < Dv) (hAv : 0 < Av) :
    deriv (fun Dv ↦ w * (x - xr) ^ 2 / 2 + (Dv - b * (x - xr)) ^ 2 / (2 * Av)) Dv = (Dv - b * (x - xr)) / Av := by
  have hder : HasDerivAt (fun Dv ↦ w * (x - xr) ^ 2 / 2 + (Dv - b * (x - xr)) ^ 2 / (2 * Av)) _ Dv :=
    ((((hasDerivAt_id' _).sub_const (b * (x - xr))).fun_pow 2).div_const (2 * Av)).const_add (w * (x - xr) ^ 2 / 2)
  rw [hder.deriv]
  ring

/-- With the required correction Dv fixed, the derivative of the cost J with respect to the limit x at which the knob is held is w(x − (xr + μ*·b/w)): the weight times the difference between the limit and the unclipped setting. -/
theorem cost_deriv_limit_eq_weight_mul_clipping_offset (x xr w b Dv Av : ℝ) (hw : 0 < w) (hb : 0 < b) (hDv : 0 < Dv) (hAv : 0 < Av) :
    deriv (fun x ↦ w * (x - xr) ^ 2 / 2 + (Dv - b * (x - xr)) ^ 2 / (2 * Av)) x = w * (x - xr - (Dv - b * (x - xr)) / Av * b / w) := by
  have hder : HasDerivAt (fun x ↦ w * (x - xr) ^ 2 / 2 + (Dv - b * (x - xr)) ^ 2 / (2 * Av)) _ x :=
    (((((hasDerivAt_id' _).sub_const xr).fun_pow 2).const_mul w).div_const 2).fun_add ((((((hasDerivAt_id' _).sub_const xr).const_mul b).const_sub Dv).fun_pow 2).div_const (2 * Av))
  rw [hder.deriv]
  field_simp
  ring

end LeastCostRecipeCorrectionForAn
